import Mathlib

/-!
# Spin-resonance width of an AB pair under exponentially correlated noise

A triplet exciton is shared by molecules A and B with spin-independent coupling J, and Ω = 2J/ħ. Its spin transition has angular frequency ω₀+ν on A and ω₀−ν on B. Spin-independent Gaussian noise gives the site energy difference, divided by ħ, the correlation function Δ²·exp(−|t−t′|/τ), with Δ² = Γ/τ. The unit-area resonance line I(ω) has width w = 1/(πI(ω₀)), with white-noise value w₀.

Taken as given are w/w₀ = K(0)/Γ and the continued fraction

K(p) = Δ²/(d₁ + 2Δ²/(d₂ + 3Δ²/(d₃ + …))),

where p is the Laplace variable, pₙ = p+n/τ, dₙ = pₙ for odd n, and dₙ = pₙ+Ω²/(pₙ+ν²/pₙ) for even n.

In the theorems, Wt = Ωτ, nt = ντ and kap = κ = Γτ are positive, and bb is b = 1+Ω²τ²/(4+ν²τ²). The leading zeros in the sums are pτ at p = 0.
-/

open Real

namespace SpinResonanceWidthOfAnAb

/-- At p = 0, the second diagonal element of the continued fraction satisfies τd₂ = 2b. -/
theorem tau_mul_d2_at_zero_eq_two_b (Wt nt bb : ℝ) (hWt : 0 < Wt) (hnt : 0 < nt) (hne : 0 + 2 + nt ^ 2 / (0 + 2) ≠ 0)
    (ebb : bb = 1 + Wt ^ 2 / (4 + nt ^ 2)) :
    0 + 2 + Wt ^ 2 / (0 + 2 + nt ^ 2 / (0 + 2)) = 2 * bb := by
  subst ebb
  field_simp
  ring

/-- With the continued fraction cut after d₂, the width ratio K(0)/Γ equals 1/(1 + κ/b). -/
theorem width_ratio_truncated_after_d2 (kap Wt nt bb : ℝ) (hkap : 0 < kap) (hWt : 0 < Wt) (hnt : 0 < nt)
    (hne : 0 + 1 + 2 * kap / (0 + 2 + Wt ^ 2 / (0 + 2 + nt ^ 2 / (0 + 2))) ≠ 0)
    (hne1 : 0 + 2 + Wt ^ 2 / (0 + 2 + nt ^ 2 / (0 + 2)) ≠ 0)
    (hne2 : 0 + 2 + nt ^ 2 / (0 + 2) ≠ 0) (ebb : bb = 1 + Wt ^ 2 / (4 + nt ^ 2)) :
    1 / (0 + 1 + 2 * kap / (0 + 2 + Wt ^ 2 / (0 + 2 + nt ^ 2 / (0 + 2)))) = 1 / (1 + kap / bb) := by
  subst ebb
  field_simp
  ring

/-- With the continued fraction cut after d₃, the width ratio K(0)/Γ equals 1/(1 + κ/(b + κ/2)). -/
theorem width_ratio_truncated_after_d3 (kap Wt nt bb : ℝ) (hkap : 0 < kap) (hWt : 0 < Wt) (hnt : 0 < nt)
    (hne : 0 + 1 + 2 * kap / (0 + 2 + Wt ^ 2 / (0 + 2 + nt ^ 2 / (0 + 2)) + 3 * kap / (0 + 3)) ≠ 0)
    (hne1 : 0 + 2 + Wt ^ 2 / (0 + 2 + nt ^ 2 / (0 + 2)) + 3 * kap / (0 + 3) ≠ 0)
    (hne2 : 0 + 2 + nt ^ 2 / (0 + 2) ≠ 0) (ebb : bb = 1 + Wt ^ 2 / (4 + nt ^ 2)) :
    1 / (0 + 1 + 2 * kap / (0 + 2 + Wt ^ 2 / (0 + 2 + nt ^ 2 / (0 + 2)) + 3 * kap / (0 + 3))) = 1 / (1 + kap / (bb + kap / 2)) := by
  subst ebb
  field_simp
  ring

end SpinResonanceWidthOfAnAb
